import Mathlib

/-!
# Gradient exchange at a model metal surface: density profile and enhancement factor

The electron density n at a model metal surface depends only on the position z along the surface normal, with metal at z → −∞ and vacuum at z → +∞. It is assumed to be n = n₀/(1 + exp(z/a)), where n₀ is the bulk density and a is the width parameter. In the theorems, x is z/a, prof is the density ratio n/n₀, and slope is the derivative of prof with respect to x.

Gradient exchange is described by the enhancement factor F = 1 + k − k/(1 + m s²/k), the form shared by the PBE and PBEsol functionals. Here s is the reduced density gradient |dn/dz|/(2(3π²n)^(1/3) n), m is the coefficient of s² in the expansion of F about s = 0, and k is the limit of F − 1 for large s. All three are taken as positive.
-/

open Real

namespace GradientExchangeAtAModelMetal

/-- For the assumed surface profile, the derivative of the density ratio n/n₀ with respect to z/a equals −(n/n₀)(1 − n/n₀). -/
theorem density_profile_slope_eq_neg_profile_mul_one_sub_profile (x prof slope : ℝ) (eprof : prof = 1 / (1 + exp x))
    (eslope : slope = deriv (fun x ↦ 1 / (1 + exp x)) x) :
    slope = (-prof) * (1 - prof) := by
  subst eslope eprof
  have hder : HasDerivAt (fun x ↦ 1 / (1 + exp x)) _ x :=
    (hasDerivAt_const _ 1).fun_div ((hasDerivAt_id' _).exp.const_add 1) (by positivity)
  rw [hder.deriv]
  field_simp
  ring

/-- The excess of the enhancement factor over 1, k − k/(1 + m s²/k), equals the quadratic term m s² divided by 1 + m s²/k. -/
theorem enhancement_factor_sub_one_eq_quadratic_term_div_saturation (s m k : ℝ) (hs : 0 < s) (hm : 0 < m) (hk : 0 < k) :
    k - k / (1 + m * s ^ 2 / k) = m * s ^ 2 / (1 + m * s ^ 2 / k) := by
  field_simp
  ring

end GradientExchangeAtAModelMetal
